import Mathlib

/-!
# Energy exchange between hot electrons and LO phonons

Conduction electrons in a polar crystal emit and absorb longitudinal optical (LO) phonons. The band is parabolic and isotropic with mass m, and all LO phonons have the same angular frequency ω. The electrons follow a Maxwell distribution at temperature T_c, and the phonon occupation is N = 1/(exp v − 1) at lattice temperature T_L.

The symbols are:
- ep: initial kinetic energy of the electron divided by ħω
- eta: the same energy ratio minus 1, that is, the excess over the emission threshold
- sg: phonon wavenumber times the length √(ħ/(2mω))
- cs: cosine of the angle between the initial electron wavevector and the phonon wavevector
- u: ħω/(k_B T_c)
- v: ħω/(k_B T_L)
-/

open Real

namespace EnergyExchangeBetweenHotElectronsAnd

/-- In phonon emission, the final energy minus the initial energy, in units of ħω, is sg² − 2√ep·sg·cs + 1. Its derivative with respect to the cosine cs is −2√ep·sg. -/
theorem deriv_emission_energy_balance_wrt_cosine (ep sg cs : ℝ) (hep : 0 < ep) (hsg : 0 < sg) (hcs : 0 < cs) :
    deriv (fun cs ↦ sg ^ 2 - 2 * √ep * sg * cs + 1) cs = (-2) * √ep * sg := by
  have hder : HasDerivAt (fun cs ↦ sg ^ 2 - 2 * √ep * sg * cs + 1) _ cs :=
    (((hasDerivAt_id' _).const_mul (2 * √ep * sg)).const_sub (sg ^ 2)).add_const 1
  rw [hder.deriv]
  ring

/-- For an electron with energy ratio 1 + eta, the scaled phonon wavenumber √(1 + eta) + √eta satisfies energy conservation for emission of a phonon along the electron's initial direction. -/
theorem forward_emission_conserves_energy (eta : ℝ) (heta : 0 < eta) :
    (√(1 + eta) + √eta) ^ 2 - 2 * √(1 + eta) * (√(1 + eta) + √eta) + 1 = 0 := by
  grind

/-- For an electron with energy ratio ep, the scaled phonon wavenumber √(ep + 1) + √ep satisfies energy conservation for absorption of a phonon whose wavevector is opposite to the electron's initial direction. -/
theorem backward_absorption_conserves_energy (ep : ℝ) (hep : 0 < ep) :
    (√(ep + 1) + √ep) ^ 2 - 2 * √ep * (√(ep + 1) + √ep) - 1 = 0 := by
  grind

/-- The emission factor N + 1 weighted by exp(−u), minus the absorption factor N, equals (exp(v − u) − 1)/(exp v − 1). -/
theorem net_emission_factor_eq_temperature_factor (u v : ℝ) (hu : 0 < u) (hv : 0 < v) (hne : exp v - 1 ≠ 0) :
    (1 / (exp v - 1) + 1) * exp (-u) - 1 / (exp v - 1) = (exp (v - u) - 1) / (exp v - 1) := by
  simp only [Real.exp_add, Real.exp_sub, Real.exp_neg]
  field_simp
  ring

end EnergyExchangeBetweenHotElectronsAnd
